import Mathlib

/-!
# Mean bond-breaking rate in the E model with Gaussian disorder

In an oxide film under the field x, a bond with enthalpy h and effective dipole q along the field breaks at the rate k₀·exp(−b(h − q·x)), where b = 1/(k_B T). The prefactor k₀ is the same for all bonds. Over the population of bonds, h and q are independent Gaussian variables with means Hs and ps and standard deviations sa and sb. None of these four quantities, nor k₀, depends on field or temperature. The logarithm of the population's mean rate, relative to k₀, is then −b(Hs − ps·x) + b²(sa² + x²·sb²)/2. This expression is taken as given, and lk is its value at the field x. A second field is called x2.
-/

open Real

namespace MeanBondBreakingRateInThe

/-- The derivative of the logarithm of the mean rate with respect to the field x, at fixed temperature, is b(ps + b·x·sb²). -/
theorem field_slope_of_log_mean_rate (b x Hs ps sa sb : ℝ) (hb : 0 < b) (hx : 0 < x) (hHs : 0 < Hs) (hps : 0 < ps)
    (hsa : 0 < sa) (hsb : 0 < sb) :
    deriv (fun x ↦ (-b) * (Hs - ps * x) + b ^ 2 * (sa ^ 2 + x ^ 2 * sb ^ 2) / 2) x = b * (ps + b * x * sb ^ 2) := by
  have hder : HasDerivAt (fun x ↦ (-b) * (Hs - ps * x) + b ^ 2 * (sa ^ 2 + x ^ 2 * sb ^ 2) / 2) _ x :=
    ((((hasDerivAt_id' _).const_mul ps).const_sub Hs).const_mul (-b)).fun_add ((((((hasDerivAt_id' _).fun_pow 2).mul_const (sb ^ 2)).const_add (sa ^ 2)).const_mul (b ^ 2)).div_const 2)
  rw [hder.deriv]
  ring

/-- Identical bonds with enthalpy Hs − b·sa², dipole ps + b·x·sb² and prefactor k₀·exp(−b²(sa² + x²·sb²)/2) break at the field x with the mean rate of the disordered population. -/
theorem equivalent_identical_bonds_reproduce_mean_rate (b x Hs ps sa sb lk : ℝ) (hb : 0 < b) (hx : 0 < x) (hHs : 0 < Hs) (hps : 0 < ps)
    (hsa : 0 < sa) (hsb : 0 < sb)
    (elk : lk = (-b) * (Hs - ps * x) + b ^ 2 * (sa ^ 2 + x ^ 2 * sb ^ 2) / 2) :
    (-b ^ 2) * (sa ^ 2 + x ^ 2 * sb ^ 2) / 2 - b * (Hs - b * sa ^ 2 - (ps + b * x * sb ^ 2) * x) = lk := by
  subst elk
  ring

/-- The logarithm of the mean rate at the field x2, minus the value there of its tangent line drawn at the field x, is b²·sb²·(x2 − x)²/2. -/
theorem log_mean_rate_minus_tangent_in_field (b x x2 Hs ps sa sb lk : ℝ) (hb : 0 < b) (hx : 0 < x) (hx2 : 0 < x2) (hHs : 0 < Hs)
    (hps : 0 < ps) (hsa : 0 < sa) (hsb : 0 < sb)
    (elk : lk = (-b) * (Hs - ps * x) + b ^ 2 * (sa ^ 2 + x ^ 2 * sb ^ 2) / 2) :
    (-b) * (Hs - ps * x2) + b ^ 2 * (sa ^ 2 + x2 ^ 2 * sb ^ 2) / 2 - lk - (x2 - x) * deriv (fun x ↦ (-b) * (Hs - ps * x) + b ^ 2 * (sa ^ 2 + x ^ 2 * sb ^ 2) / 2) x = b ^ 2 * sb ^ 2 * (x2 - x) ^ 2 / 2 := by
  subst elk
  have hder : HasDerivAt (fun x ↦ (-b) * (Hs - ps * x) + b ^ 2 * (sa ^ 2 + x ^ 2 * sb ^ 2) / 2) _ x :=
    ((((hasDerivAt_id' _).const_mul ps).const_sub Hs).const_mul (-b)).fun_add ((((((hasDerivAt_id' _).fun_pow 2).mul_const (sb ^ 2)).const_add (sa ^ 2)).const_mul (b ^ 2)).div_const 2)
  rw [hder.deriv]
  ring

end MeanBondBreakingRateInThe
